import Mathlib

/-!
# First-order desorption and the longest allowed purge

A surface with initial coverage th0 is purged for a time t at constant temperature T. Molecules desorb by first-order kinetics, without readsorption, with rate constant kk = ν·exp(−E_d/(k_B·T)); the prefactor ν and barrier E_d are constant. Losing at most a fraction ε limits the purge to t_max = w·exp(b/z), where w = g(ε)/ν, g(ε) = −ln(1−ε), z = T/T₀ and b = E_d/(k_B·T₀) for a reference temperature T₀. In the theorem on a temperature rise, x = (T−T₀)/T₀.

For fixed t, put Λ = ln(νt) > 0 and T* = E_d/(k_B·Λ). Provided νt > g(ε), the loss equals ε at the temperature T(ε) = T*/(1 − (ln g(ε))/Λ). In the theorem on the crossover width, x = 1/Λ, a1 = ln g(ε) and a2 = ln g(1−ε), with ε < 1/2.
-/

open Real

namespace FirstOrderDesorptionAndTheLongest

/-- The coverage θ = th0·exp(−kk·t) satisfies the first-order desorption balance dθ/dt = −kk·θ. -/
theorem exponential_coverage_satisfies_desorption_balance (t kk th0 : ℝ) (ht : 0 < t) (hkk : 0 < kk) (hth0 : 0 < th0) :
    deriv (fun t ↦ th0 * exp ((-kk) * t)) t = (-kk) * th0 * exp ((-kk) * t) := by
  have hder : HasDerivAt (fun t ↦ th0 * exp ((-kk) * t)) _ t :=
    ((hasDerivAt_id' _).const_mul (-kk)).exp.const_mul th0
  rw [hder.deriv]
  ring

/-- The local temperature exponent of the longest allowed purge, z·d(ln t_max)/dz, equals −b/z, which is −E_d/(k_B·T). -/
theorem purge_limit_local_temperature_exponent (z b w : ℝ) (hz : 0 < z) (hb : 0 < b) (hw : 0 < w) :
    z * deriv (fun z ↦ log (w * exp (b / z))) z = (-b) / z := by
  have hder : HasDerivAt (fun z ↦ log (w * exp (b / z))) _ z :=
    (((hasDerivAt_const _ b).fun_div (hasDerivAt_id' _) (by positivity)).exp.const_mul w).log (by positivity)
  rw [hder.deriv]
  field_simp
  ring

/-- When the temperature rises from T₀ to T₀(1+x), with x > 0, the exponent in t_max changes by b/(1+x) − b = −b·x/(1+x). -/
theorem arrhenius_exponent_change_on_temperature_rise (x b : ℝ) (hx : 0 < x) (hb : 0 < b) :
    b / (1 + x) - b = (-b) * x / (1 + x) := by
  field_simp
  ring

/-- The relative width of the temperature interval over which the loss rises from ε to 1−ε, (T(1−ε) − T(ε))/T* = 1/(1 − a2·x) − 1/(1 − a1·x), has derivative a2 − a1 with respect to x = 1/Λ at x = 0. -/
theorem crossover_width_first_order_coefficient (a1 a2 : ℝ) (hne : 1 - a2 * 0 ≠ 0) (hne1 : 1 - a1 * 0 ≠ 0) :
    deriv (fun x ↦ 1 / (1 - a2 * x) - 1 / (1 - a1 * x)) 0 = a2 - a1 := by
  have hder : HasDerivAt (fun x ↦ 1 / (1 - a2 * x) - 1 / (1 - a1 * x)) _ 0 :=
    ((hasDerivAt_const _ 1).fun_div (((hasDerivAt_id' _).const_mul a2).const_sub 1) (by positivity)).fun_sub ((hasDerivAt_const _ 1).fun_div (((hasDerivAt_id' _).const_mul a1).const_sub 1) (by positivity))
  rw [hder.deriv]
  ring

end FirstOrderDesorptionAndTheLongest
